import Mathlib

/-!
# Coupling and prefactors in the expansion of the dilute two-dimensional Fermi gas

A two-dimensional Fermi gas with two equally populated spin states and contact interactions is treated perturbatively at zero temperature (ħ = 1). Here nn is the total density n, kk the Fermi momentum k_F, and mm the mass m. Then n = k_F²/2π, v_F = k_F/m, E_F = k_F²/2m, the density of states per spin and area is ν = m/2π, and the free energy per area is E₀/A = nE_F/2. The expansion parameter is g = 1/ln(E_b/2E_F), with E_b the two-body binding energy. Since E_F ∝ n, the logarithm is a constant minus ln n; that constant is set to 5 here.

The second-order energy per area is −(U²/2)∫χ² d²q dΩ/(2π)³, with U the contact strength and χ the Lindhard function at momentum transfer q and imaginary frequency iΩ. The variable x is q/2k_F, and y = Ω/(v_F q).
-/

open Real

namespace CouplingAndPrefactorsInTheExpansion

/-- For the coupling g = 1/(5 − ln n), at positive density with ln n ≠ 5, n dg/dn = g². -/
theorem density_times_coupling_derivative_eq_coupling_sq (nn : ℝ) (hnn : 0 < nn) (hne : 5 - log nn ≠ 0) :
    nn * deriv (fun nn ↦ 1 / (5 - log nn)) nn = (1 / (5 - log nn)) ^ 2 := by
  have hder : HasDerivAt (fun nn ↦ 1 / (5 - log nn)) _ nn :=
    (hasDerivAt_const _ 1).fun_div (((hasDerivAt_id' _).log (by positivity)).const_sub 5) hne
  rw [hder.deriv]
  field_simp
  ring

/-- With q = 2k_F x, the factor q²·2k_F·v_F/(2π)², which multiplies dx dy in the angle-integrated measure d²q dΩ/(2π)³, equals 2v_F k_F³x²/π². -/
theorem momentum_frequency_measure_in_scaled_variables (x kk mm : ℝ) (hx : 0 < x) (hkk : 0 < kk) (hmm : 0 < mm) :
    (2 * kk * x) ^ 2 * 2 * kk * (kk / mm) / (2 * π) ^ 2 = 2 * (kk / mm) * kk ^ 3 * x ^ 2 / π ^ 2 := by
  ring

/-- Half the measure coefficient 2v_F k_F³/π², namely k_F⁴/(mπ²), divided by the energy per area of the noninteracting gas, (k_F²/2π)·k_F²/(4m), equals 8/π. -/
theorem second_order_energy_prefactor_eq_eight_div_pi (kk mm : ℝ) (hkk : 0 < kk) (hmm : 0 < mm) :
    kk ^ 4 / (mm * π ^ 2) / (kk ^ 2 / (2 * π) * kk ^ 2 / (4 * mm)) = 8 / π := by
  field_simp
  ring

/-- The measure coefficient 2v_F k_F³/π², divided by the square of the energy v_F q/x = 2k_F²/m, equals ν/π with ν = m/2π. -/
theorem measure_coefficient_div_energy_sq_eq_density_of_states_div_pi (kk mm : ℝ) (hkk : 0 < kk) (hmm : 0 < mm) :
    2 * (kk / mm) * kk ^ 3 / π ^ 2 / (2 * kk ^ 2 / mm) ^ 2 = mm / (2 * π) / π := by
  field_simp

end CouplingAndPrefactorsInTheExpansion
